import Mathlib

/-!
# Added Arrhenius slope of interface dark current for states away from midgap

Interface states in a depleted semiconductor generate a dark current J with apparent activation energy −d ln J/db, where b = 1/kT (k is Boltzmann's constant, T the temperature). Electron and hole capture coefficients are equal and independent of temperature and energy, the intrinsic level lies at midgap, and the density of states is temperature-independent. A state at energy ε from midgap then generates at a rate proportional to nᵢ/cosh(bε), with nᵢ the intrinsic carrier density. Any factor multiplying nᵢ adds its own slope to the midgap activation energy.

In the first theorem, s is the energy of a single level above midgap, and the factor is 1/cosh(bs). In the second, s is the energy scale of a density of states D₀(1 + ε²/s²). Integration over all energies gives a factor proportional to (1 + Q)/b, with Q = π²/(4b²s²). Both factors are taken as given.
-/

open Real

namespace AddedArrheniusSlopeOfInterfaceDark

/-- For positive b = 1/kT and a level at energy s > 0 above midgap, the factor 1/cosh(bs) has the Arrhenius slope s·tanh(bs). -/
theorem added_arrhenius_slope_of_single_level (b s : ℝ) (hb : 0 < b) (hs : 0 < s) :
    -deriv (fun b ↦ log (1 / cosh (b * s))) b = s * tanh (b * s) := by
  have hder : HasDerivAt (fun b ↦ log (1 / cosh (b * s))) _ b :=
    ((hasDerivAt_const _ 1).fun_div ((hasDerivAt_id' _).mul_const s).cosh (by positivity)).log (by positivity)
  rw [hder.deriv]
  simp only [Real.sinh_eq, Real.cosh_eq, Real.tanh_eq_sinh_div_cosh]
  field_simp
  ring

/-- For positive b = 1/kT and a positive energy scale s of the quadratic density of states, the factor (1 + Q)/b with Q = π²/(4b²s²) has the Arrhenius slope kT·(1 + 2Q/(1 + Q)). -/
theorem added_arrhenius_slope_of_quadratic_density_of_states (b s : ℝ) (hb : 0 < b) (hs : 0 < s) :
    -deriv (fun b ↦ log ((1 + π ^ 2 / (4 * b ^ 2 * s ^ 2)) / b)) b = (1 + 2 * (π ^ 2 / (4 * b ^ 2 * s ^ 2)) / (1 + π ^ 2 / (4 * b ^ 2 * s ^ 2))) / b := by
  have hder : HasDerivAt (fun b ↦ log ((1 + π ^ 2 / (4 * b ^ 2 * s ^ 2)) / b)) _ b :=
    ((((hasDerivAt_const _ (π ^ 2)).fun_div ((((hasDerivAt_id' _).fun_pow 2).const_mul 4).mul_const (s ^ 2)) (by positivity)).const_add 1).fun_div (hasDerivAt_id' _) (by positivity)).log (by positivity)
  rw [hder.deriv]
  field_simp
  ring

end AddedArrheniusSlopeOfInterfaceDark
